import Mathlib

/-!
# Thermal electron cloud in a nearly empty pinned photodiode

A depleted n-type photodiode layer (area As, permittivity es, uniform donor density Ds) stores a few electrons of charge −qs. Poisson's equation and Boltzmann's law with thermal voltage vt are assumed. With well potential (potential maximum) pm, quasi-Fermi potential v and a constant nr, the peak electron density is n₀ = nr·exp((pm − v)/vt), and et = n₀/Ds. For n₀ ≪ Ds the cloud is Gaussian, with standard deviation Ls = √(es·vt/(qs·Ds)) and charge magnitude Qs = √(2π)·qs·As·Ls·n₀. Where the well potential moves with the charge, it is modelled as pm − Qs/Cg, with pm its empty-well value and Cg a constant capacitance; Qr = √(2π)·qs·As·Ls·nr is a reference charge. In the neutral-region theorem y is the potential disturbance; elsewhere it is the drop of the potential below its maximum, divided by vt.
-/

open Real

namespace ThermalElectronCloudInANearly

/-- If the width is wrongly taken as the Debye length formed with n₀ instead of Ds, the stored charge is qs·As·√(2π·es·vt·n₀/qs). Minus its derivative with respect to v at fixed well potential equals this charge divided by 2·vt. -/
theorem wrong_width_gives_capacitance_charge_over_twice_thermal_voltage (pm v qs es vt nr As : ℝ) (hqs : 0 < qs) (hes : 0 < es) (hvt : 0 < vt) (hnr : 0 < nr)
    (hAs : 0 < As) :
    -deriv (fun v ↦ qs * As * √(2 * π * es * vt * nr * exp ((pm - v) / vt) / qs)) v = qs * As * √(2 * π * es * vt * nr * exp ((pm - v) / vt) / qs) / (2 * vt) := by
  have hder : HasDerivAt (fun v ↦ qs * As * √(2 * π * es * vt * nr * exp ((pm - v) / vt) / qs)) _ v :=
    ((((((hasDerivAt_id' _).const_sub pm).div_const vt).exp.const_mul (2 * π * es * vt * nr)).div_const qs).sqrt (by positivity)).const_mul (qs * As)
  rw [hder.deriv]
  grind

/-- In a neutral n-type region, Poisson's equation gives the potential disturbance y the curvature qs·Ds·(exp(y/vt) − 1)/es. The derivative of this expression with respect to y at y = 0 is qs·Ds/(es·vt), the inverse square of the Debye length formed with the donor density. -/
theorem neutral_region_linear_coefficient_eq_inverse_debye_length_sq (qs es vt Ds : ℝ) (hqs : 0 < qs) (hes : 0 < es) (hvt : 0 < vt) (hDs : 0 < Ds) :
    deriv (fun y ↦ qs * Ds * (exp (y / vt) - 1) / es) 0 = qs * Ds / (es * vt) := by
  have hder : HasDerivAt (fun y ↦ qs * Ds * (exp (y / vt) - 1) / es) _ 0 :=
    ((((hasDerivAt_id' _).div_const vt).exp.sub_const 1).const_mul (qs * Ds)).div_const es
  rw [hder.deriv]
  simp
  ring

/-- For a Gaussian cloud whose width Ls does not depend on v, the differential capacitance at fixed well potential, minus the derivative of the stored charge with respect to v, equals the stored charge divided by vt. -/
theorem fixed_width_gives_capacitance_charge_over_thermal_voltage (pm v Ls qs vt nr As : ℝ) (hLs : 0 < Ls) (hqs : 0 < qs) (hvt : 0 < vt) (hnr : 0 < nr)
    (hAs : 0 < As) :
    -deriv (fun v ↦ √(2 * π) * qs * As * Ls * nr * exp ((pm - v) / vt)) v = √(2 * π) * qs * As * Ls * nr * exp ((pm - v) / vt) / vt := by
  have hder : HasDerivAt (fun v ↦ √(2 * π) * qs * As * Ls * nr * exp ((pm - v) / vt)) _ v :=
    (((hasDerivAt_id' _).const_sub pm).div_const vt).exp.const_mul (√(2 * π) * qs * As * Ls * nr)
  rw [hder.deriv]
  ring

/-- If the well potential is pm − Qs/Cg, the quasi-Fermi potential is pm − Qs/Cg − vt·ln(Qs/Qr). Minus its derivative with respect to Qs is vt/Qs + 1/Cg, the inverse capacitance of Qs/vt and Cg in series. -/
theorem moving_well_inverse_capacitance_is_series_sum (pm vt Qs Qr Cg : ℝ) (hvt : 0 < vt) (hQs : 0 < Qs) (hQr : 0 < Qr) (hCg : 0 < Cg) :
    -deriv (fun Qs ↦ pm - Qs / Cg - vt * log (Qs / Qr)) Qs = vt / Qs + 1 / Cg := by
  have hder : HasDerivAt (fun Qs ↦ pm - Qs / Cg - vt * log (Qs / Qr)) _ Qs :=
    (((hasDerivAt_id' _).div_const Cg).const_sub pm).fun_sub ((((hasDerivAt_id' _).div_const Qr).log (by positivity)).const_mul vt)
  rw [hder.deriv]
  field_simp
  ring

/-- The charge density of donors and electrons, qs·(Ds − et·Ds·exp(−y)), divided by es·vt and multiplied by the squared Debye length es·vt/(qs·Ds), equals 1 − et·exp(−y). -/
theorem scaled_poisson_source_eq_one_sub_electron_term (y qs es vt Ds et : ℝ) (hqs : 0 < qs) (hes : 0 < es) (hvt : 0 < vt) (hDs : 0 < Ds)
    (het : 0 < et) :
    es * vt / (qs * Ds) * qs * (Ds - et * Ds * exp (-y)) / (es * vt) = 1 - et * exp (-y) := by
  field_simp

/-- The derivative of y − et·(1 − exp(−y)) with respect to y is 1 − et·exp(−y), the source term of the scaled Poisson equation with the electron charge kept. -/
theorem scaled_poisson_source_antiderivative (y et : ℝ) (het : 0 < et) :
    deriv (fun y ↦ y - et * (1 - exp (-y))) y = 1 - et * exp (-y) := by
  have hder : HasDerivAt (fun y ↦ y - et * (1 - exp (-y))) _ y :=
    (hasDerivAt_id' _).fun_sub (((hasDerivAt_id' _).fun_neg.exp.const_sub 1).const_mul et)
  rw [hder.deriv]
  ring

end ThermalElectronCloudInANearly
